import Mathlib

/-!
# Radial thermal stress in a cubic (001) wafer with a parabolic temperature profile

A thin, linearly elastic (001) wafer of a cubic crystal, of radius aa, is in plane stress with uniform coefficients and a free rim. At distance rr from the centre its temperature lies dT·rr²/aa² below the central value, so dT is the centre-to-rim drop. al0 is the thermal expansion coefficient, and p11, p12, p44 are the compliances S₁₁, S₁₂, S₄₄. Es = 8/(6·p11 + 2·p12 + p44) is the effective modulus, and ss = al0·Es·dT/4 is the stress scale. The compatibility condition is solved by the Airy stress function F = al0·Es·dT·(aa² − rr²)²/(16·aa²). The radial stress is (dF/drr)/rr, with tension counted positive. The hypotheses take the compliances positive, including p12, whereas S₁₂ of silicon is negative.
-/

open Real

namespace RadialThermalStressInACubic

/-- For positive p11 and p12, with S₄₄ given its isotropic value 2·p11 − 2·p12, the effective modulus 8/(6·p11 + 2·p12 + S₄₄) equals Young's modulus 1/p11. -/
theorem effective_modulus_eq_young_modulus_of_isotropic (p11 p12 : ℝ) (hp11 : 0 < p11) (hp12 : 0 < p12)
    (hne : 6 * p11 + 2 * p12 + (2 * p11 - 2 * p12) ≠ 0) :
    8 / (6 * p11 + 2 * p12 + (2 * p11 - 2 * p12)) = 1 / p11 := by
  ring

/-- For positive aa, dT, al0, p11, p12, p44 and rr, the radial stress (dF/drr)/rr of the Airy function F equals −ss·(1 − rr²/aa²). -/
theorem radial_stress_from_airy_function (aa dT al0 p11 p12 p44 rr Es ss : ℝ) (haa : 0 < aa) (hdT : 0 < dT) (hal0 : 0 < al0)
    (hp11 : 0 < p11) (hp12 : 0 < p12) (hp44 : 0 < p44) (hrr : 0 < rr)
    (eEs : Es = 8 / (6 * p11 + 2 * p12 + p44)) (ess : ss = al0 * Es * dT / 4) :
    deriv (fun rr ↦ al0 * (8 / (6 * p11 + 2 * p12 + p44)) * dT / (16 * aa ^ 2) * (aa ^ 2 - rr ^ 2) ^ 2) rr / rr = (-ss) * (1 - rr ^ 2 / aa ^ 2) := by
  subst ess eEs
  have hder : HasDerivAt (fun rr ↦ al0 * (8 / (6 * p11 + 2 * p12 + p44)) * dT / (16 * aa ^ 2) * (aa ^ 2 - rr ^ 2) ^ 2) _ rr :=
    ((((hasDerivAt_id' _).fun_pow 2).const_sub (aa ^ 2)).fun_pow 2).const_mul (al0 * (8 / (6 * p11 + 2 * p12 + p44)) * dT / (16 * aa ^ 2))
  rw [hder.deriv]
  field_simp
  ring

end RadialThermalStressInACubic
